import Mathlib

/-!
# Valence bond orbitals of a π bond in butadiene: mixing coefficients and pair coefficients

The left π bond of butadiene is described with real orthonormal orbitals φ₁ and φ₂, localised on the terminal carbon and its neighbour. The unnormalised valence bond orbitals are χ₁ = φ₁ + xa·φ₂ and χ₂ = φ₂ + xb·φ₁. The mixing coefficients xa and xb are taken positive, and xd = 1 − xa·xb is the determinant of this orbital transformation.

Let iα and iβ create electrons in φᵢ. The singlet pairs are the covalent L₀ = (1α 2β + 2α 1β)/√2 and the ionic L₁ = 1α 1β and L₂ = 2α 2β. The covalent pair built from χ₁ and χ₂ expands as xg0·L₀ + xg1·L₁ + xg2·L₂, with pair coefficients xg0 = 1 + xa·xb, xg1 = √2·xb and xg2 = √2·xa. These expressions are premises; the theorems are algebraic identities that follow from them.
-/

open Real

namespace ValenceBondOrbitalsOfABond

/-- The mixing coefficient xa of the terminal orbital χ₁ satisfies the quadratic equation xg1·xa² + xg2 = √2·xg0·xa, formed from the pair coefficients. -/
theorem terminal_orbital_mixing_satisfies_quadratic (xa xb xg0 xg1 xg2 : ℝ) (hxa : 0 < xa) (hxb : 0 < xb) (exg0 : xg0 = 1 + xa * xb)
    (exg1 : xg1 = √2 * xb) (exg2 : xg2 = √2 * xa) :
    xg1 * xa ^ 2 + xg2 = √2 * xg0 * xa := by
  subst exg2 exg1 exg0
  ring

/-- The mixing coefficient xb of the inner orbital χ₂ satisfies the quadratic equation xg2·xb² + xg1 = √2·xg0·xb, formed from the pair coefficients. -/
theorem inner_orbital_mixing_satisfies_quadratic (xa xb xg0 xg1 xg2 : ℝ) (hxa : 0 < xa) (hxb : 0 < xb) (exg0 : xg0 = 1 + xa * xb)
    (exg1 : xg1 = √2 * xb) (exg2 : xg2 = √2 * xa) :
    xg2 * xb ^ 2 + xg1 = √2 * xg0 * xb := by
  subst exg2 exg1 exg0
  ring

/-- The square of the covalent coefficient xg0, minus twice the product of the ionic coefficients xg1 and xg2, equals the square of the determinant xd of the orbital transformation. -/
theorem covalent_sq_sub_twice_ionic_product_eq_det_sq (xa xb xd xg0 xg1 xg2 : ℝ) (hxa : 0 < xa) (hxb : 0 < xb) (exd : xd = 1 - xa * xb)
    (exg0 : xg0 = 1 + xa * xb) (exg1 : xg1 = √2 * xb) (exg2 : xg2 = √2 * xa) :
    xg0 ^ 2 - 2 * xg1 * xg2 = xd ^ 2 := by
  subst exg2 exg1 exg0 exd
  field_simp
  rw [Real.sq_sqrt (by positivity)]
  ring

end ValenceBondOrbitalsOfABond
